import Mathlib

/-!
# Tunnel FET parameters: an offset in the tunnel window and the body-averaged screening length

A double-gate tunnel transistor is modelled with a triangular barrier, one parabolic band and the WKB transmission T = exp[−4λ√(2m)·GG^(3/2)/(3ħ(GG + ΔΦ))]. Here GG is the gap, m the tunnelling mass, λ the screening length and ΔΦ the tunnel window. If every assumed window exceeds the true one by an energy cc < GG, the gap GG − cc and the mass m·(GG/(GG − cc))³ reproduce the same transmissions.

The body is undoped, its mobile charge is neglected, and the potential is parabolic across it. The body thickness is tb, the oxide thickness is tt, and rr is the ratio of body to oxide permittivity. Imposing Laplace's equation on the mid-plane gives the squared screening length Lsq = rr·tb·tt/2 + tb²/8. Imposing it on the average across the body replaces tb²/8 by tb²/12. These formulas are taken as premises.
-/

open Real

namespace TunnelFetParametersAnOffsetIn

/-- For a positive gap GG, the logarithm of the mass factor (GG/(GG − cc))³ has the derivative 3/GG with respect to the window offset cc at cc = 0. -/
theorem log_mass_factor_derivative_at_zero_window_offset (GG : ℝ) (hGG : 0 < GG) (hne : GG - 0 ≠ 0) :
    deriv (fun cc ↦ log ((GG / (GG - cc)) ^ 3)) 0 = 3 / GG := by
  have hder : HasDerivAt (fun cc ↦ log ((GG / (GG - cc)) ^ 3)) _ 0 :=
    (((hasDerivAt_const _ GG).fun_div ((hasDerivAt_id' _).const_sub GG) (by positivity)).fun_pow 3).log (by positivity)
  rw [hder.deriv]
  grind

/-- The body-averaged formula for the squared screening length, evaluated at the permittivity ratio 2·rr/3, gives two thirds of the mid-plane value Lsq at the ratio rr, for the same body and oxide thicknesses. -/
theorem body_averaged_screening_length_sq_at_two_thirds_permittivity_ratio (tb tt rr Lsq : ℝ) (htb : 0 < tb) (htt : 0 < tt) (hrr : 0 < rr)
    (eLsq : Lsq = rr * tb * tt / 2 + tb ^ 2 / 8) :
    2 * rr / 3 * tb * tt / 2 + tb ^ 2 / 12 = 2 * Lsq / 3 := by
  subst eLsq
  ring

end TunnelFetParametersAnOffsetIn
